import Mathlib

/-!
# Phase mixtures and enthalpy differences in a binary system

Phases of a binary system A–B are mixed, and the enthalpy of a mixture is the sum of the enthalpies of its parts. All enthalpies and energies are per atom, and compositions are atom fractions of B. Phases 1, 2 and k have the compositions x1, x2 and xk; x is the overall composition of a two-phase mixture. H1 and H2 are the enthalpies of phases 1 and 2. Lk and Lx are the heights, at xk and x, of the straight line through the points (x1, H1) and (x2, H2), and d is the distance of phase k below this line. w1 and w2 are the fractions of all atoms in phases 1 and 2. ea and eb are the energies of a free A atom and a free B atom. C0, C1 and C2 are the cohesive energies (free atoms minus solid) of a single phase of composition x, of phase 1 and of phase 2, at zero pressure, where enthalpy equals energy.
-/

open Real

namespace PhaseMixturesAndEnthalpyDifferencesIn

/-- Phase k lies d below the line through phases 1 and 2. The mixture of phases k and 2 with composition x then has an enthalpy equal to the height of the line at x minus d times the atom fraction in phase k. -/
theorem enthalpy_of_mixture_of_phases_k_and_2 (x x1 x2 xk d H1 H2 Lk Lx : ℝ) (hx : 0 < x) (hx1 : 0 < x1) (hx2 : 0 < x2) (hxk : 0 < xk)
    (hd : 0 < d) (hne : x2 - x1 ≠ 0) (hne1 : x2 - xk ≠ 0)
    (eLk : Lk = ((x2 - xk) * H1 + (xk - x1) * H2) / (x2 - x1))
    (eLx : Lx = ((x2 - x) * H1 + (x - x1) * H2) / (x2 - x1)) :
    (x2 - x) / (x2 - xk) * (Lk - d) + (x - xk) / (x2 - xk) * H2 = Lx - (x2 - x) / (x2 - xk) * d := by
  subst eLx eLk
  field_simp
  ring

/-- Phase k lies d below the line through phases 1 and 2. The mixture of phases 1 and k with composition x then has an enthalpy equal to the height of the line at x minus d times the atom fraction in phase k. -/
theorem enthalpy_of_mixture_of_phases_1_and_k (x x1 x2 xk d H1 H2 Lk Lx : ℝ) (hx : 0 < x) (hx1 : 0 < x1) (hx2 : 0 < x2) (hxk : 0 < xk)
    (hd : 0 < d) (hne : x2 - x1 ≠ 0) (hne1 : xk - x1 ≠ 0)
    (eLk : Lk = ((x2 - xk) * H1 + (xk - x1) * H2) / (x2 - x1))
    (eLx : Lx = ((x2 - x) * H1 + (x - x1) * H2) / (x2 - x1)) :
    (xk - x) / (xk - x1) * H1 + (x - x1) / (xk - x1) * (Lk - d) = Lx - (x - x1) / (xk - x1) * d := by
  subst eLx eLk
  field_simp
  ring

/-- If phase k lies on the line through phases 1 and 2, the enthalpy of a mixture of the three phases equals the height of this line at the mixture's mean composition. -/
theorem mixture_of_three_phases_on_line_lies_on_line (x1 x2 xk w1 w2 H1 H2 Lk : ℝ) (hx1 : 0 < x1) (hx2 : 0 < x2) (hxk : 0 < xk) (hw1 : 0 < w1)
    (hw2 : 0 < w2) (hne : x2 - x1 ≠ 0)
    (eLk : Lk = ((x2 - xk) * H1 + (xk - x1) * H2) / (x2 - x1)) :
    w1 * H1 + w2 * H2 + (1 - w1 - w2) * Lk = ((x2 - (w1 * x1 + w2 * x2 + (1 - w1 - w2) * xk)) * H1 + (w1 * x1 + w2 * x2 + (1 - w1 - w2) * xk - x1) * H2) / (x2 - x1) := by
  subst eLk
  field_simp
  ring

/-- The enthalpy of a phase of composition x minus that of the mixture of phases 1 and 2 with the same composition equals the mean cohesive energy of the mixture minus the cohesive energy of the phase. -/
theorem enthalpy_difference_from_cohesive_energies (x x1 x2 ea eb C0 C1 C2 : ℝ) (hx : 0 < x) (hx1 : 0 < x1) (hx2 : 0 < x2)
    (hne : x2 - x1 ≠ 0) :
    (1 - x) * ea + x * eb - C0 - ((x2 - x) * ((1 - x1) * ea + x1 * eb - C1) + (x - x1) * ((1 - x2) * ea + x2 * eb - C2)) / (x2 - x1) = ((x2 - x) * C1 + (x - x1) * C2) / (x2 - x1) - C0 := by
  field_simp
  ring

end PhaseMixturesAndEnthalpyDifferencesIn
